import Mathlib

/-!
# Pyrometer display and emissivity of a semitransparent wafer

A pyrometer views an isothermal semitransparent wafer at normal incidence and one wavelength λ, with cold surroundings and a dark background. In the Wien limit, the displayed temperature is 1 / (1/y − log(b/g)/z). Here y is the wafer's absolute temperature, b its emissivity, g the emissivity set on the instrument, and z = hc/(λk_B), which has the unit of temperature.

The wafer is a slab with smooth parallel faces. r is the reflectance of each face, from either side, and s is the fraction of power transmitted in one pass through the slab, without the faces. Beams reflected inside the slab are summed either as powers or as amplitudes with round-trip phase p; the amplitude sum assumes weak absorption. By Kirchhoff's law, the slab's emissivity is one minus its reflectance minus its transmittance.
-/

open Real

namespace PyrometerDisplayAndEmissivityOfA

/-- The derivative of the displayed temperature with respect to the emissivity setting g, multiplied by g, equals minus the square of the displayed temperature divided by z. -/
theorem displayed_temperature_sensitivity_to_emissivity_setting (y b g z : ℝ) (hy : 0 < y) (hb : 0 < b) (hg : 0 < g) (hz : 0 < z)
    (hne : 1 / y - log (b / g) / z ≠ 0) :
    deriv (fun g ↦ 1 / (1 / y - log (b / g) / z)) g * g = (-(1 / (1 / y - log (b / g) / z)) ^ 2) / z := by
  have hder : HasDerivAt (fun g ↦ 1 / (1 / y - log (b / g) / z)) _ g :=
    (hasDerivAt_const _ 1).fun_div (((((hasDerivAt_const _ b).fun_div (hasDerivAt_id' _) (by positivity)).log (by positivity)).div_const z).const_sub (1 / y)) hne
  rw [hder.deriv]
  field_simp
  ring

/-- For beams whose powers add without interference, one minus the slab's reflectance minus its transmittance equals (1 − r)(1 − s)/(1 − rs). -/
theorem incoherent_slab_emissivity_from_reflectance_and_transmittance (r s : ℝ) (hr : 0 < r) (hs : 0 < s) (hne : 1 - r ^ 2 * s ^ 2 ≠ 0) (hne1 : 1 - r * s ≠ 0) :
    1 - (r + r * (1 - r) ^ 2 * s ^ 2 / (1 - r ^ 2 * s ^ 2)) - (1 - r) ^ 2 * s / (1 - r ^ 2 * s ^ 2) = (1 - r) * (1 - s) / (1 - r * s) := by
  field_simp
  ring

/-- For interfering beams, one minus the slab's reflectance minus its transmittance equals (1 − r)(1 − s)(1 + rs)/(1 + r²s² − 2rs cos p). The phase p remains only in the denominator. -/
theorem coherent_slab_emissivity_from_reflectance_and_transmittance (r s p : ℝ) (hr : 0 < r) (hs : 0 < s) (hne : 1 + r ^ 2 * s ^ 2 - 2 * r * s * cos p ≠ 0) :
    1 - r * (1 + s ^ 2 - 2 * s * cos p) / (1 + r ^ 2 * s ^ 2 - 2 * r * s * cos p) - (1 - r) ^ 2 * s / (1 + r ^ 2 * s ^ 2 - 2 * r * s * cos p) = (1 - r) * (1 - s) * (1 + r * s) / (1 + r ^ 2 * s ^ 2 - 2 * r * s * cos p) := by
  grind

end PyrometerDisplayAndEmissivityOfA
